import Mathlib

/-!
# Second-order quadrupolar shifts and refocusing ratios under magic-angle spinning

A half-integer spin Js ≥ 3/2, with Larmor frequency ν₀ and quadrupole coupling constant Cs, is treated to second order in κ=Cs/(4Js(2Js−1)). K=Js(Js+1) and L=K−3/4; m and n are magnetic quantum numbers. The traceless electric field gradient v, scaled to largest principal value 1, has asymmetry eta; Nv and Neta denote tr v². With b the unit vector along the magnetic field, u=b·vb and s=b·v²b; A2 and A4 are orientation functions of ranks 2 and 4. The components of v changing m by one and two have squared moduli |w₁|²=s−u² and |w₂|²=Nv/2−s+u²/4. Level m has spin factors f0, f2, f4 for ranks 0, 2, 4. Rzero and Rfour are the rank-0 and rank-4 shifts of coherence (m,n) divided by those of the central transition (1/2,−1/2); r3 is Rfour for (3/2,−3/2); gg=[m(m²−1/4)−n(n²−1/4)]/L. Magic-angle spinning removes rank 2 and scales rank 4 by −7/18.
-/

open Real

namespace SecondOrderQuadrupolarShiftsAndRefocusing

/-- The second-order contributions to level m from the levels m ± 1 combine to 2m(4K − 8m² − 1), in units of κ²|w₁|²/ν₀. -/
theorem single_step_terms_of_second_order_shift (m L K : ℝ) (hL : 0 < L) (eK : K = L + 3 / 4) :
    (2 * m + 1) ^ 2 * (K - m * (m + 1)) - (2 * m - 1) ^ 2 * (K - m * (m - 1)) = 2 * m * (4 * K - 8 * m ^ 2 - 1) := by
  subst eK
  ring

/-- The second-order contributions to level m from the levels m ± 2 combine to −2m(2K − 2m² − 1), in units of κ²|w₂|²/ν₀. -/
theorem double_step_terms_of_second_order_shift (m L K : ℝ) (hL : 0 < L) (eK : K = L + 3 / 4) :
    ((K - m * (m + 1)) * (K - (m + 1) * (m + 2)) - (K - m * (m - 1)) * (K - (m - 1) * (m - 2))) / 2 = (-2) * m * (2 * K - 2 * m ^ 2 - 1) := by
  subst eK
  ring

/-- The squares of the principal values −(1 − eta)/2, −(1 + eta)/2 and 1 of the scaled field gradient add up to (3 + eta²)/2. -/
theorem sum_of_squared_principal_values (eta Neta : ℝ) (heta : 0 < eta) (eNeta : Neta = (3 + eta ^ 2) / 2) :
    ((1 - eta) / 2) ^ 2 + ((1 + eta) / 2) ^ 2 + 1 = Neta := by
  subst eNeta
  ring

/-- The squared modulus |w₁|² = s − u² splits into parts of ranks 0, 2 and 4 as Nv/5 + (3/7)A2 − A4. -/
theorem single_step_modulus_in_ranks (u s Nv A2 A4 : ℝ) (eA2 : A2 = s - Nv / 3) (eA4 : A4 = u ^ 2 - 4 / 7 * A2 - 2 / 15 * Nv) :
    s - u ^ 2 = Nv / 5 + 3 / 7 * A2 - A4 := by
  subst eA4 eA2
  ring

/-- The squared modulus |w₂|² = Nv/2 − s + u²/4 splits into parts of ranks 0, 2 and 4 as Nv/5 − (6/7)A2 + A4/4. -/
theorem double_step_modulus_in_ranks (u s Nv A2 A4 : ℝ) (eA2 : A2 = s - Nv / 3) (eA4 : A4 = u ^ 2 - 4 / 7 * A2 - 2 / 15 * Nv) :
    Nv / 2 - s + u ^ 2 / 4 = Nv / 5 - 6 / 7 * A2 + A4 / 4 := by
  subst eA4 eA2
  ring

/-- In units of κ²/ν₀, the second-order shift of level m at a fixed orientation equals (4/5)·Nv·f0 + (6/7)·A2·f2 − A4·f4/2. -/
theorem second_order_shift_in_ranks (m u s Nv L A2 A4 K f0 f2 f4 : ℝ) (hL : 0 < L) (eA2 : A2 = s - Nv / 3)
    (eA4 : A4 = u ^ 2 - 4 / 7 * A2 - 2 / 15 * Nv) (eK : K = L + 3 / 4)
    (ef0 : f0 = m * (K - 3 * m ^ 2)) (ef2 : f2 = m * (8 * K - 12 * m ^ 2 - 3))
    (ef4 : f4 = m * (18 * K - 34 * m ^ 2 - 5)) :
    2 * m * ((s - u ^ 2) * (4 * K - 8 * m ^ 2 - 1) - (Nv / 2 - s + u ^ 2 / 4) * (2 * K - 2 * m ^ 2 - 1)) = 4 / 5 * Nv * f0 + 6 / 7 * A2 * f2 - A4 * f4 / 2 := by
  subst ef4 ef2 ef0 eK eA4 eA2
  ring

/-- The rank-0 frequency shift of the central transition times ν₀, which is −2·(4/5)·Neta·κ² times f0 at m = 1/2, equals −3L·Cs²(1 + eta²/3)/(40Js²(2Js − 1)²). -/
theorem central_transition_isotropic_quadrupolar_shift (L eta Js Cs Neta : ℝ) (hL : 0 < L) (heta : 0 < eta) (hJs : 0 < Js) (hCs : 0 < Cs)
    (hne : 4 * Js * (2 * Js - 1) ≠ 0) (hne1 : 40 * Js ^ 2 * (2 * Js - 1) ^ 2 ≠ 0)
    (eNeta : Neta = (3 + eta ^ 2) / 2) :
    (-2) * 4 / 5 * Neta * (Cs / (4 * Js * (2 * Js - 1))) ^ 2 * (1 / 2 * (L + 3 / 4 - 3 * (1 / 2) ^ 2)) = (-3) * L * Cs ^ 2 * (1 + eta ^ 2 / 3) / (40 * Js ^ 2 * (2 * Js - 1) ^ 2) := by
  subst eNeta
  field_simp
  ring

/-- The product of −2·(7/36) and f4 at m = 1/2 equals −7L/2. This is the coefficient of κ²A4/ν₀ in the central-transition frequency at the magic angle, with A4 taken along the rotor axis. -/
theorem central_transition_rank_four_coefficient (L : ℝ) (hL : 0 < L) :
    (-2) * 7 / 36 * (1 / 2 * (18 * (L + 3 / 4) - 34 * (1 / 2) ^ 2 - 5)) = (-7) * L / 2 := by
  ring

/-- The ratio of the rank-0 shift of coherence (m, n) to that of the central transition is m − n − 3·gg. -/
theorem rank_zero_ratio_closed_form (m n L K f0 Rzero gg : ℝ) (hL : 0 < L)
    (hne : 2 * (1 / 2 * (L + 3 / 4 - 3 * (1 / 2) ^ 2)) ≠ 0) (eK : K = L + 3 / 4)
    (ef0 : f0 = m * (K - 3 * m ^ 2))
    (eRzero : Rzero = (f0 - n * (L + 3 / 4 - 3 * n ^ 2)) / (2 * (1 / 2 * (L + 3 / 4 - 3 * (1 / 2) ^ 2))))
    (egg : gg = (m * (m ^ 2 - 1 / 4) - n * (n ^ 2 - 1 / 4)) / L) :
    Rzero = m - n - 3 * gg := by
  subst egg eRzero ef0 eK
  grind

/-- The ratio of the rank-4 shift of coherence (m, n) to that of the central transition is m − n − (17/9)·gg. -/
theorem rank_four_ratio_closed_form (m n L K f4 Rfour gg : ℝ) (hL : 0 < L)
    (hne : 2 * (1 / 2 * (18 * (L + 3 / 4) - 34 * (1 / 2) ^ 2 - 5)) ≠ 0) (eK : K = L + 3 / 4)
    (ef4 : f4 = m * (18 * K - 34 * m ^ 2 - 5))
    (eRfour : Rfour = (f4 - n * (18 * (L + 3 / 4) - 34 * n ^ 2 - 5)) / (2 * (1 / 2 * (18 * (L + 3 / 4) - 34 * (1 / 2) ^ 2 - 5))))
    (egg : gg = (m * (m ^ 2 - 1 / 4) - n * (n ^ 2 - 1 / 4)) / L) :
    Rfour = m - n - 17 / 9 * gg := by
  subst egg eRfour ef4 eK
  grind

/-- The ratio of the rank-4 shift of the triple-quantum coherence (3/2, −3/2) to that of the central transition is 3 − 34/(3L). -/
theorem triple_quantum_rank_four_ratio (L r3 : ℝ) (hL : 0 < L) (hne : 1 / 2 * (18 * (L + 3 / 4) - 34 * (1 / 2) ^ 2 - 5) ≠ 0)
    (er3 : r3 = 3 / 2 * (18 * (L + 3 / 4) - 34 * (3 / 2) ^ 2 - 5) / (1 / 2 * (18 * (L + 3 / 4) - 34 * (1 / 2) ^ 2 - 5))) :
    r3 = 3 - 34 / (3 * L) := by
  subst er3
  grind

/-- For any coherence (m, n), Rzero − Rfour is −10/17 times m − n − Rfour. These are the respective weights of the central transition's isotropic quadrupolar shift and of the chemical shift in the coherence's frequency offset minus Rfour times the central transition's offset. -/
theorem sheared_axis_weights_in_ratio_minus_ten_to_seventeen (m n L K f4 Rfour f0 Rzero : ℝ) (hL : 0 < L)
    (hne : 2 * (1 / 2 * (18 * (L + 3 / 4) - 34 * (1 / 2) ^ 2 - 5)) ≠ 0)
    (hne1 : 2 * (1 / 2 * (L + 3 / 4 - 3 * (1 / 2) ^ 2)) ≠ 0) (eK : K = L + 3 / 4)
    (ef4 : f4 = m * (18 * K - 34 * m ^ 2 - 5))
    (eRfour : Rfour = (f4 - n * (18 * (L + 3 / 4) - 34 * n ^ 2 - 5)) / (2 * (1 / 2 * (18 * (L + 3 / 4) - 34 * (1 / 2) ^ 2 - 5))))
    (ef0 : f0 = m * (K - 3 * m ^ 2))
    (eRzero : Rzero = (f0 - n * (L + 3 / 4 - 3 * n ^ 2)) / (2 * (1 / 2 * (L + 3 / 4 - 3 * (1 / 2) ^ 2)))) :
    17 * (Rzero - Rfour) = (-10) * (m - n - Rfour) := by
  subst eRzero ef0 eRfour ef4 eK
  grind

end SecondOrderQuadrupolarShiftsAndRefocusing
